import Mathlib

/-!
# Optimum current of a Mach-Zehnder link with finite extinction

A laser of fixed power feeds a Mach-Zehnder modulator and a photodiode. The arms have equal delay, and the modulator responds instantaneously. At bias phase φ from the transmission null, the mean photocurrent, in units of its value at quadrature, is w = 1 − v cos φ. The leakage defect is d = 1 − v², zero for a perfect null.

At quadrature, the one-sided spectral densities of the output current noise are sa (thermal), sb (shot) and sc (laser intensity). The ratio of output noise to gain is proportional to (sa + sb w + sc w²)/(2w − w² − d), and the optimum current is the w that minimises it. For a perfect null this current is us = (Ss − sa)/(sb + 2 sc), where Ss = √(sa² + 2 sa (sb + 2 sc)).
-/

open Real

namespace OptimumCurrentOfAMachZehnder

/-- With r = (1 + v)/(1 − v), the ratio of largest to smallest photocurrent, the leakage defect 1 − v² equals 4r/(1 + r)². -/
theorem leakage_defect_eq_of_extinction_ratio (v : ℝ) (hv : 0 < v) (hne : (1 + (1 + v) / (1 - v)) ^ 2 ≠ 0) (hne1 : 1 - v ≠ 0) :
    4 * ((1 + v) / (1 - v)) / (1 + (1 + v) / (1 - v)) ^ 2 = 1 - v ^ 2 := by
  field_simp
  ring

/-- The derivative of the formula for the optimum current with respect to the leakage defect d, taken at d = 0, is (sb + 2 sc us)/(2 Ss). -/
theorem deriv_optimum_current_at_perfect_null (sa sb sc Ss us : ℝ) (hsa : 0 < sa) (hsb : 0 < sb) (hsc : 0 < sc)
    (eSs : Ss = √(sa ^ 2 + 2 * sa * (sb + 2 * sc))) (eus : us = (Ss - sa) / (sb + 2 * sc)) :
    deriv (fun d ↦ (sc * d - sa + √((sa - sc * d) ^ 2 + (sb + 2 * sc) * (2 * sa + sb * d))) / (sb + 2 * sc)) 0 = (sb + 2 * sc * us) / (2 * Ss) := by
  subst eus eSs
  have hder : HasDerivAt (fun d ↦ (sc * d - sa + √((sa - sc * d) ^ 2 + (sb + 2 * sc) * (2 * sa + sb * d))) / (sb + 2 * sc)) _ 0 :=
    ((((hasDerivAt_id' _).const_mul sc).sub_const sa).fun_add ((((((hasDerivAt_id' _).const_mul sc).const_sub sa).fun_pow 2).fun_add ((((hasDerivAt_id' _).const_mul sb).const_add (2 * sa)).const_mul (sb + 2 * sc))).sqrt (by positivity))).div_const (sb + 2 * sc)
  rw [hder.deriv]
  field_simp
  ring

end OptimumCurrentOfAMachZehnder
